import Mathlib

/-!
# Averaged exchange oscillations of a singlet–triplet qubit: change of variable and a derivative

Two electrons in a silicon double dot start in the singlet state. The exchange energy J > 0 is fixed; their Zeeman energy difference Δ is constant during a run and Gaussian with zero mean across runs. No other noise acts. With x = Δ/J, the singlet probability after time t oscillates as cos(τ√(1+x²)), where τ = Jt/ℏ, with amplitude proportional to the oscillation weight x²/(1+x²).

In the Gaussian average over x > 0 one substitutes √(1+x²) = 1+u. The variable u = √(J²+Δ²)/J − 1 of the theorems is the excess of the level splitting over J, in units of J. Thus x = √(u(2+u)), and the weight is u(2+u)/(1+u)². Apart from a constant, the Gaussian and the oscillating factor, the transformed integrand is √u·f(u), with f(u) = √(2+u)/(1+u). Both derivatives are taken with respect to u.
-/

open Real

namespace AveragedExchangeOscillationsOfASinglet

/-- For u > 0, the derivative dx/du of the scaled gradient x = √(u(2+u)), multiplied by the oscillation weight u(2+u)/(1+u)², equals √(u(2+u))/(1+u). -/
theorem oscillation_weight_times_jacobian (u : ℝ) (hu : 0 < u) :
    deriv (fun u ↦ √(u * (2 + u))) u * u * (2 + u) / (1 + u) ^ 2 = √(u * (2 + u)) / (1 + u) := by
  have hder : HasDerivAt (fun u ↦ √(u * (2 + u))) _ u :=
    ((hasDerivAt_id' _).fun_mul ((hasDerivAt_id' _).const_add 2)).sqrt (by positivity)
  rw [hder.deriv]
  field_simp
  rw [Real.sq_sqrt (by positivity)]
  ring

/-- For u > 0, the factor f(u) = √(2+u)/(1+u) of the transformed integrand has the derivative f′(u) = −(3+u)/(2√(2+u)·(1+u)²). -/
theorem derivative_of_integrand_factor (u : ℝ) (hu : 0 < u) :
    deriv (fun u ↦ √(2 + u) / (1 + u)) u = (-(3 + u)) / (2 * √(2 + u) * (1 + u) ^ 2) := by
  have hder : HasDerivAt (fun u ↦ √(2 + u) / (1 + u)) _ u :=
    (((hasDerivAt_id' _).const_add 2).sqrt (by positivity)).fun_div ((hasDerivAt_id' _).const_add 1) (by positivity)
  rw [hder.deriv]
  field_simp
  rw [Real.sq_sqrt (by positivity)]
  ring

end AveragedExchangeOscillationsOfASinglet
